import Mathlib

/-!
# Degrees of freedom of the total gauge variance in a CD-SEM study

Each of o CD-SEM tools measures p wafers n times. Tool, tool–wafer interaction and repeat error are independent normal effects with variances vO, vPO, vE, summing to the gauge variance. Its analysis-of-variance estimate is a weighted sum of mean squares; variance matching to a scaled χ² gives the degrees of freedom nu = KK/DD, taken as given.

Here rho = vO/(vPO+vE), t = vPO/(vPO+vE), m = 1−1/n, bet = t+(1−t)/n, kap = bet²+(1−1/o)·m·(1−t)²/n, KK = (o−1)(1+rho)² and DD = rho²+(2·bet·rho+kap)/p. The weighted expected mean squares, in units of vPO+vE, are termO, termPO, termE. The ceiling of nu for unlimited wafers is nuinf, and pstar is the crossover wafer count. nuLarge is nu written in x = 1/rho. D0 is the n-independent part of DD, GG the remainder, and D1, D2 are the coefficients of 1/n, 1/n² in DD.
-/

open Real

namespace DegreesOfFreedomOfTheTotal

/-- The expected mean squares of tool, interaction and repeat error, weighted by 1/(pn), (p−1)/(pn) and (n−1)/n, add up to the gauge variance vO + vPO + vE. -/
theorem weighted_expected_mean_squares_sum_to_gauge_variance (p n vO vPO vE : ℝ) (hp : 0 < p) (hn : 0 < n) (hvO : 0 < vO) (hvPO : 0 < vPO)
    (hvE : 0 < vE) :
    (vE + n * vPO + p * n * vO + (p - 1) * (vE + n * vPO) + p * (n - 1) * vE) / (p * n) = vO + vPO + vE := by
  field_simp
  ring

/-- In units of vPO + vE, the weighted expected mean square of the tools equals rho + bet/p. -/
theorem tool_term_in_variance_ratios (p n rho t bet termO : ℝ) (hp : 0 < p) (hn : 0 < n) (hrho : 0 < rho) (ht : 0 < t)
    (ebet : bet = t + (1 - t) / n) (etermO : termO = (1 - t + n * t + p * n * rho) / (p * n)) :
    termO = rho + bet / p := by
  subst etermO ebet
  field_simp
  ring

/-- In units of vPO + vE, the weighted expected mean square of the interaction equals (p−1)·bet/p. -/
theorem interaction_term_in_variance_ratios (p n t bet termPO : ℝ) (hp : 0 < p) (hn : 0 < n) (ht : 0 < t)
    (ebet : bet = t + (1 - t) / n) (etermPO : termPO = (p - 1) * (1 - t + n * t) / (p * n)) :
    termPO = (p - 1) * bet / p := by
  subst etermPO ebet
  field_simp
  ring

/-- In units of vPO + vE, the weighted expected mean square of the repeat error equals m·(1−t). -/
theorem repeat_term_in_variance_ratios (n t m termE : ℝ) (hn : 0 < n) (ht : 0 < t) (em : m = 1 - 1 / n)
    (etermE : termE = (n - 1) * (1 - t) / n) :
    termE = m * (1 - t) := by
  subst etermE em
  field_simp

/-- The degrees of freedom depend on the number of wafers as nu = nuinf/(1 + pstar/p), with nuinf = KK/rho² and pstar = (2·bet·rho + kap)/rho². -/
theorem dof_in_terms_of_wafer_ceiling_and_crossover (o p n rho t bet m kap DD KK nu nuinf pstar : ℝ) (ho : 0 < o) (hp : 0 < p) (hn : 0 < n)
    (hrho : 0 < rho) (ht : 0 < t) (hne : DD ≠ 0) (hne1 : 1 + pstar / p ≠ 0)
    (ebet : bet = t + (1 - t) / n) (em : m = 1 - 1 / n)
    (ekap : kap = bet ^ 2 + (1 - 1 / o) * m * (1 - t) ^ 2 / n)
    (eDD : DD = rho ^ 2 + (2 * bet * rho + kap) / p) (eKK : KK = (o - 1) * (1 + rho) ^ 2)
    (enu : nu = KK / DD) (enuinf : nuinf = KK / rho ^ 2)
    (epstar : pstar = (2 * bet * rho + kap) / rho ^ 2) :
    nu = nuinf / (1 + pstar / p) := by
  subst epstar enuinf enu eKK eDD ekap em ebet
  field_simp

/-- At rho = 0, where the tool variance vanishes, the degrees of freedom KK/DD equal (o−1)·p/kap. -/
theorem dof_at_zero_tool_variance (o p n t bet m kap : ℝ) (ho : 0 < o) (hp : 0 < p) (hn : 0 < n) (ht : 0 < t)
    (hne : 0 ^ 2 + (2 * (t + (1 - t) / n) * 0 + ((t + (1 - t) / n) ^ 2 + (1 - 1 / o) * (1 - 1 / n) * (1 - t) ^ 2 / n)) / p ≠ 0)
    (hne1 : kap ≠ 0) (ebet : bet = t + (1 - t) / n) (em : m = 1 - 1 / n)
    (ekap : kap = bet ^ 2 + (1 - 1 / o) * m * (1 - t) ^ 2 / n) :
    (o - 1) * (1 + 0) ^ 2 / (0 ^ 2 + (2 * (t + (1 - t) / n) * 0 + ((t + (1 - t) / n) ^ 2 + (1 - 1 / o) * (1 - 1 / n) * (1 - t) ^ 2 / n)) / p) = (o - 1) * p / kap := by
  subst ekap em ebet
  field_simp
  ring

/-- For rho = 1/x with x > 0, the degrees of freedom KK/DD equal nuLarge = (o−1)(1+x)²/(1 + (2·bet·x + kap·x²)/p). -/
theorem dof_in_inverse_tool_variance_ratio (o p n x t bet m kap nuLarge : ℝ) (ho : 0 < o) (hp : 0 < p) (hn : 0 < n) (hx : 0 < x)
    (ht : 0 < t) (hne : 1 + (2 * bet * x + kap * x ^ 2) / p ≠ 0)
    (hne1 : (1 / x) ^ 2 + (2 * (t + (1 - t) / n) * (1 / x) + ((t + (1 - t) / n) ^ 2 + (1 - 1 / o) * (1 - 1 / n) * (1 - t) ^ 2 / n)) / p ≠ 0)
    (ebet : bet = t + (1 - t) / n) (em : m = 1 - 1 / n)
    (ekap : kap = bet ^ 2 + (1 - 1 / o) * m * (1 - t) ^ 2 / n)
    (enuLarge : nuLarge = (o - 1) * (1 + x) ^ 2 / (1 + (2 * bet * x + kap * x ^ 2) / p)) :
    (o - 1) * (1 + 1 / x) ^ 2 / ((1 / x) ^ 2 + (2 * (t + (1 - t) / n) * (1 / x) + ((t + (1 - t) / n) ^ 2 + (1 - 1 / o) * (1 - 1 / n) * (1 - t) ^ 2 / n)) / p) = nuLarge := by
  subst enuLarge ekap em ebet
  field_simp
  ring

/-- The expression for the degrees of freedom in x = 1/rho takes the value o − 1 at x = 0, which corresponds to dominant tool variance. -/
theorem dof_at_zero_inverse_tool_variance_ratio (o p n t : ℝ) (ho : 0 < o) (hp : 0 < p) (hn : 0 < n) (ht : 0 < t)
    (hne : 1 + (2 * (t + (1 - t) / n) * 0 + ((t + (1 - t) / n) ^ 2 + (1 - 1 / o) * (1 - 1 / n) * (1 - t) ^ 2 / n) * 0 ^ 2) / p ≠ 0) :
    (o - 1) * (1 + 0) ^ 2 / (1 + (2 * (t + (1 - t) / n) * 0 + ((t + (1 - t) / n) ^ 2 + (1 - 1 / o) * (1 - 1 / n) * (1 - t) ^ 2 / n) * 0 ^ 2) / p) = o - 1 := by
  ring

/-- At t = 0, where the interaction variance vanishes, the denominator of the degrees of freedom satisfies p·(DD − rho²) = 2·rho/n + (on − n + 1)/(on²). -/
theorem dof_denominator_at_zero_interaction (o p n rho : ℝ) (ho : 0 < o) (hp : 0 < p) (hn : 0 < n) (hrho : 0 < rho) :
    p * (rho ^ 2 + (2 * (0 + (1 - 0) / n) * rho + ((0 + (1 - 0) / n) ^ 2 + (1 - 1 / o) * (1 - 1 / n) * (1 - 0) ^ 2 / n)) / p - rho ^ 2) = 2 * rho / n + (o * n - n + 1) / (o * n ^ 2) := by
  field_simp
  ring

/-- At t = 1, where the repeat error vanishes, the denominator of the degrees of freedom satisfies p·(DD − rho²) = 1 + 2·rho. -/
theorem dof_denominator_at_zero_repeat_error (o p n rho : ℝ) (ho : 0 < o) (hp : 0 < p) (hn : 0 < n) (hrho : 0 < rho) :
    p * (rho ^ 2 + (2 * (1 + (1 - 1) / n) * rho + ((1 + (1 - 1) / n) ^ 2 + (1 - 1 / o) * (1 - 1 / n) * (1 - 1) ^ 2 / n)) / p - rho ^ 2) = 1 + 2 * rho := by
  field_simp
  ring

/-- At t = 1/(n+1), the two parts of bet are equal: the averaged repeat error (1−t)/n equals the interaction share t. -/
theorem averaged_repeat_error_equals_interaction_at_crossover (n : ℝ) (hn : 0 < n) :
    (1 - 1 / (n + 1)) / n = 1 / (n + 1) := by
  field_simp
  ring

/-- The denominator of the degrees of freedom splits exactly as DD = D0 + GG with GG = D1/n + D2/n², where D0, D1 and D2 do not depend on the number of repeats n. -/
theorem dof_denominator_in_inverse_powers_of_repeats (o p n rho t D0 bet m kap DD D1 D2 GG : ℝ) (ho : 0 < o) (hp : 0 < p) (hn : 0 < n)
    (hrho : 0 < rho) (ht : 0 < t) (eD0 : D0 = rho ^ 2 + (2 * rho * t + t ^ 2) / p)
    (ebet : bet = t + (1 - t) / n) (em : m = 1 - 1 / n)
    (ekap : kap = bet ^ 2 + (1 - 1 / o) * m * (1 - t) ^ 2 / n)
    (eDD : DD = rho ^ 2 + (2 * bet * rho + kap) / p)
    (eD1 : D1 = (1 - t) / p * (2 * (rho + t) + (o - 1) / o * (1 - t)))
    (eD2 : D2 = (1 - t) ^ 2 / (o * p)) (eGG : GG = D1 / n + D2 / n ^ 2) :
    DD = D0 + GG := by
  subst eGG eD2 eD1 eDD ekap em ebet eD0
  field_simp
  ring

end DegreesOfFreedomOfTheTotal
